import Mathlib

/-!
# Roughness threshold for net attraction of DMT asperities

A rough surface meets a flat one at independent paraboloidal asperities of summit radius Rr. Summit heights above a reference plane are exponentially distributed with mean ss; dd is the flat's height above that plane. The bodies are isotropic, linearly elastic and frictionless, with contact modulus Es and work of adhesion Wa. A contact has radius a, and r is the distance from its centre.

In the Derjaguin–Muller–Toporov (DMT) model, an asperity with overlap δ ≥ 0 pushes with the Hertz force (4/3)·Es·√Rr·δ^(3/2) and pulls with the constant force 2π·Rr·Wa; untouched asperities carry no force. The fraction exp(−dd/ss) touches, with mean push √π·Es·√Rr·ss^(3/2) and mean contact area π·Rr·ss. The roughness parameter is θ = Es·ss^(3/2)/(Wa·√Rr), and the variable t is θ/(2√π), its ratio to the threshold value. The theorems check algebraic steps, taking these expressions as given.
-/

open Real

namespace RoughnessThresholdForNetAttractionOf

/-- With the peak pressure q₀ = 2·Es·a/(π·Rr), the Hertz displacement π·q₀·(2a² − r²)/(4a·Es) equals a²/Rr − r²/(2·Rr). This is the local overlap of the undeformed surfaces when δ = a²/Rr. -/
theorem hertz_displacement_matches_paraboloid_overlap (r a Es Rr : ℝ) (hr : 0 < r) (ha : 0 < a) (hEs : 0 < Es) (hRr : 0 < Rr) :
    π * (2 * Es * a / (π * Rr)) * (2 * a ^ 2 - r ^ 2) / (4 * a * Es) = a ^ 2 / Rr - r ^ 2 / (2 * Rr) := by
  field_simp
  ring

/-- When δ^(3/2) is replaced by 3π·Wa·√Rr/(2·Es), the Hertz push of one asperity equals its adhesive pull 2π·Rr·Wa. -/
theorem hertz_push_equals_pull_at_balance_overlap (Es Rr Wa : ℝ) (hEs : 0 < Es) (hRr : 0 < Rr) (hWa : 0 < Wa) :
    4 / 3 * Es * √Rr * (3 * π * Wa * √Rr / (2 * Es)) = 2 * π * Rr * Wa := by
  field_simp
  rw [Real.sq_sqrt (by positivity)]
  ring

/-- The mean push of a touching asperity minus its adhesive pull equals 2π·Rr·Wa·(θ/(2√π) − 1), where θ = Es·ss^(3/2)/(Wa·√Rr). -/
theorem mean_contact_force_in_terms_of_roughness_parameter (Es Rr Wa ss : ℝ) (hEs : 0 < Es) (hRr : 0 < Rr) (hWa : 0 < Wa) (hss : 0 < ss) :
    √π * Es * √Rr * (√ss) ^ 3 - 2 * π * Wa * Rr = 2 * π * Rr * Wa * (Es * (√ss) ^ 3 / (Wa * √Rr) / (2 * √π) - 1) := by
  grind

/-- At a positive separation dd, the net force divided by the real contact area, both averaged over all asperities, equals (2·Wa/ss)·(t − 1), which does not contain dd. -/
theorem net_force_per_real_contact_area_independent_of_separation (Rr Wa ss dd t : ℝ) (hRr : 0 < Rr) (hWa : 0 < Wa) (hss : 0 < ss) (hdd : 0 < dd)
    (ht : 0 < t) :
    2 * π * Rr * Wa * exp ((-dd) / ss) * (t - 1) / (π * Rr * ss * exp ((-dd) / ss)) = 2 * Wa / ss * (t - 1) := by
  field_simp

end RoughnessThresholdForNetAttractionOf
